import Mathlib

/-!
# Four-wave mixing in a lossy guide: optimum length and two-photon absorption

A continuous pump and signal travel forward in one mode of a uniform Kerr waveguide and generate an idler by four-wave mixing. Pw is the launched pump power, a the linear attenuation coefficient for power, g the Kerr coefficient (self-phase shift per unit length and unit power), and z the distance from the input. For a guide of length L, u = exp(−aL) is the linear power transmission.

For a weak, undepleted, phase-matched pump, the conversion efficiency (output idler power over input signal power) is (g·Pw/a)²·u(1 − u)². The first theorem is the algebraic identity used to locate its maximum at fixed Pw, at u = 1/3.

Two-photon absorption is represented by replacing g with g(1 + ir), where r > 0, so that the pump power p obeys dp/dz = −a·p − 2·r·g·p². The second theorem concerns this equation.
-/

open Real

namespace FourWaveMixingInALossy

/-- For a transmission u > 0, the difference between 4/27 and the efficiency factor u(1 − u)² equals (u − 1/3)²(4/3 − u). -/
theorem efficiency_factor_gap_from_four_27ths_factorizes (u : ℝ) (hu : 0 < u) :
    4 / 27 - u * (1 - u) ^ 2 = (u - 1 / 3) ^ 2 * (4 / 3 - u) := by
  ring

/-- For positive a, g, Pw and r, the pump power profile p(z) = Pw·exp(−az)/[1 + 2·r·g·Pw·(1 − exp(−az))/a] satisfies dp/dz = −a·p − 2·r·g·p² at any z > 0 where its denominator is nonzero. -/
theorem pump_power_profile_satisfies_two_photon_absorption_equation (z a g Pw r : ℝ) (hz : 0 < z) (ha : 0 < a) (hg : 0 < g) (hPw : 0 < Pw) (hr : 0 < r)
    (hne : 1 + 2 * r * g * Pw * (1 - exp ((-a) * z)) / a ≠ 0) :
    deriv (fun z ↦ Pw * exp ((-a) * z) / (1 + 2 * r * g * Pw * (1 - exp ((-a) * z)) / a)) z = (-a) * Pw * exp ((-a) * z) / (1 + 2 * r * g * Pw * (1 - exp ((-a) * z)) / a) - 2 * r * g * (Pw * exp ((-a) * z) / (1 + 2 * r * g * Pw * (1 - exp ((-a) * z)) / a)) ^ 2 := by
  have hder : HasDerivAt (fun z ↦ Pw * exp ((-a) * z) / (1 + 2 * r * g * Pw * (1 - exp ((-a) * z)) / a)) _ z :=
    (((hasDerivAt_id' _).const_mul (-a)).exp.const_mul Pw).fun_div ((((((hasDerivAt_id' _).const_mul (-a)).exp.const_sub 1).const_mul (2 * r * g * Pw)).div_const a).const_add 1) hne
  rw [hder.deriv]
  field_simp

end FourWaveMixingInALossy
